import Mathlib

/-!
# Optimum coil length of a lossy Sagnac gyroscope

A Sagnac coil of fixed radius and length L, biased at quadrature, gains phase in proportion to L and gives the mean photocurrent I = I₀·exp(−αL), where α is the power attenuation coefficient. Shot noise, detector noise of one-sided density S_d and relative intensity noise of one-sided density r give the current variance (2qI + S_d + rI²)B, with q the elementary charge and B the bandwidth. The smallest detectable rotation rate is then proportional to √F(x), where F(x) = (exp(x) + kk·exp(2x) + rr)/x². Here x = αL is the coil length in attenuation lengths, while kk = S_d/(2qI₀) and rr = rI₀/(2q) are the ratios of detector noise and of intensity noise to shot noise, in variance, at zero length. Without detector noise (kk = 0), the stationary condition F′(x) = 0 reads rr = (x − 2)·exp(x)/2.
-/

open Real

namespace OptimumCoilLengthOfALossy

/-- For positive x, kk and rr, the derivative of the noise function F with respect to the scaled coil length x is [x·(exp(x) + 2·kk·exp(2x)) − 2·(exp(x) + kk·exp(2x) + rr)]/x³. -/
theorem deriv_noise_function_in_scaled_length (x kk rr : ℝ) (hx : 0 < x) (hkk : 0 < kk) (hrr : 0 < rr) :
    deriv (fun x ↦ (exp x + kk * exp (2 * x) + rr) / x ^ 2) x = (x * (exp x + 2 * kk * exp (2 * x)) - 2 * (exp x + kk * exp (2 * x) + rr)) / x ^ 3 := by
  have hder : HasDerivAt (fun x ↦ (exp x + kk * exp (2 * x) + rr) / x ^ 2) _ x :=
    (((hasDerivAt_id' _).exp.fun_add (((hasDerivAt_id' _).const_mul 2).exp.const_mul kk)).add_const rr).fun_div ((hasDerivAt_id' _).fun_pow 2) (by positivity)
  rw [hder.deriv]
  field_simp
  ring

/-- Without detector noise, and with rr replaced by (x − 2)·exp(x)/2 from the stationary condition, the noise function F(x) = (rr + exp(x))/x² equals rr/(x(x − 2)) for x > 0 and x ≠ 2. -/
theorem noise_function_at_stationary_length_without_detector_noise (x : ℝ) (hx : 0 < x) (hne : x * (x - 2) ≠ 0) :
    ((x - 2) * exp x / 2 + exp x) / x ^ 2 = (x - 2) * exp x / 2 / (x * (x - 2)) := by
  grind

end OptimumCoilLengthOfALossy
